import Mathlib

/-!
# Incorporated fraction of arsenic from an As₄ beam

An As₄ beam supplies arsenic to a growing III–V crystal surface. Arriving molecules enter a mobile adsorbed state, from which they either desorb unreacted or react in pairs. Each pair reaction incorporates four arsenic atoms and releases the other four as one As₄ molecule, which leaves the surface. The adsorbed density n, in molecules per group-III site, is steady. Reaction events occur at the rate kn² per site, and unreacted molecules desorb at the rate n/τ per site, where τ is their mean lifetime against desorption. The theorems concern the incorporation fraction, which is the number of arsenic atoms incorporated divided by the number arriving, as a function of x. Here x = 8kτ²J₄ is the dimensionless flux, and J₄ is the arriving flux of As₄ molecules per site.
-/

open Real

namespace IncorporatedFractionOfArsenicFromAn

/-- For positive dimensionless flux x, the expression (√(1 + x) − 1)²/(2x) for the incorporation fraction equals (√(1 + x) − 1)/(2(√(1 + x) + 1)). -/
theorem incorporation_fraction_two_forms_eq (x : ℝ) (hx : 0 < x) :
    (√(1 + x) - 1) ^ 2 / (2 * x) = (√(1 + x) - 1) / (2 * (√(1 + x) + 1)) := by
  grind

/-- For positive x, the derivative of the incorporation fraction with respect to the dimensionless flux x is 1/(2√(1 + x)(√(1 + x) + 1)²). -/
theorem deriv_incorporation_fraction (x : ℝ) (hx : 0 < x) :
    deriv (fun x ↦ (√(1 + x) - 1) / (2 * (√(1 + x) + 1))) x = 1 / (2 * √(1 + x) * (√(1 + x) + 1) ^ 2) := by
  have hder : HasDerivAt (fun x ↦ (√(1 + x) - 1) / (2 * (√(1 + x) + 1))) _ x :=
    ((((hasDerivAt_id' _).const_add 1).sqrt (by positivity)).sub_const 1).fun_div (((((hasDerivAt_id' _).const_add 1).sqrt (by positivity)).add_const 1).const_mul 2) (by positivity)
  rw [hder.deriv]
  field_simp
  ring

end IncorporatedFractionOfArsenicFromAn
